import Mathlib

/-!
# Graphene π bands with nearest-neighbour orbital overlap

In a tight-binding model of graphene, each atom carries one normalised p_z orbital with on-site energy zero. Between nearest neighbours the Hamiltonian element is −th and the orbital overlap is sv; all elements between more distant atoms are zero. The sum of the Bloch phases over the three nearest neighbours has modulus |f|. The upper and lower bands are E₊ = th·|f|/(1 − sv·|f|) and E₋ = −th·|f|/(1 + sv·|f|), and th is held fixed when sv varies.

The symbol w stands for |f|, except in the derivative of the level with respect to the energy without overlap, where w is that energy, E₀, taken positive (upper band). D is the splitting E₊ − E₋ at the M point, where |f| = 1, so that th = D·(1 − sv²)/2.
-/

open Real

namespace GrapheneBandsWithNearestNeighbourOrbital

/-- At zero overlap, the derivative of the upper-band energy E₊ with respect to the overlap sv is th·|f|². -/
theorem upper_band_first_order_overlap_shift (w th : ℝ) (hw : 0 < w) (hth : 0 < th) (hne : 1 - 0 * w ≠ 0) :
    deriv (fun sv ↦ th * w / (1 - sv * w)) 0 = th * w ^ 2 := by
  have hder : HasDerivAt (fun sv ↦ th * w / (1 - sv * w)) _ 0 :=
    (hasDerivAt_const _ (th * w)).fun_div (((hasDerivAt_id' _).mul_const w).const_sub 1) (by positivity)
  rw [hder.deriv]
  ring

/-- At zero overlap, the derivative of the lower-band energy E₋ with respect to the overlap sv is th·|f|². -/
theorem lower_band_first_order_overlap_shift (w th : ℝ) (hw : 0 < w) (hth : 0 < th) (hne : 1 + 0 * w ≠ 0) :
    deriv (fun sv ↦ (-th) * w / (1 + sv * w)) 0 = th * w ^ 2 := by
  have hder : HasDerivAt (fun sv ↦ (-th) * w / (1 + sv * w)) _ 0 :=
    (hasDerivAt_const _ ((-th) * w)).fun_div (((hasDerivAt_id' _).mul_const w).const_add 1) (by positivity)
  rw [hder.deriv]
  ring

/-- The splitting E₊ − E₋ of the two bands equals 2·th·|f|/(1 − sv²·|f|²). -/
theorem band_splitting_with_overlap (w th sv : ℝ) (hw : 0 < w) (hth : 0 < th) (hsv : 0 < sv) (hne : 1 - sv * w ≠ 0)
    (hne1 : 1 - sv ^ 2 * w ^ 2 ≠ 0) :
    th * w / (1 - sv * w) + th * w / (1 + sv * w) = 2 * th * w / (1 - sv ^ 2 * w ^ 2) := by
  grind

/-- The derivative of the level E₀/(1 − sv·E₀/th) with respect to the energy E₀ without overlap is 1/(1 − sv·E₀/th)². -/
theorem deriv_level_wrt_energy_without_overlap (w th sv : ℝ) (hw : 0 < w) (hth : 0 < th) (hsv : 0 < sv) (hne : 1 - sv * w / th ≠ 0)
    (hne1 : (1 - sv * w / th) ^ 2 ≠ 0) :
    deriv (fun w ↦ w / (1 - sv * w / th)) w = 1 / (1 - sv * w / th) ^ 2 := by
  have hder : HasDerivAt (fun w ↦ w / (1 - sv * w / th)) _ w :=
    (hasDerivAt_id' _).fun_div ((((hasDerivAt_id' _).const_mul sv).div_const th).const_sub 1) hne
  rw [hder.deriv]
  ring

/-- The ratio of the upper-band to the lower-band speed at the same wavevector, ((1 + sv·|f|)/(1 − sv·|f|))², has derivative 4·|f| with respect to the overlap sv at zero overlap. -/
theorem speed_ratio_first_order_in_overlap (w : ℝ) (hw : 0 < w) (hne : 1 - 0 * w ≠ 0) :
    deriv (fun sv ↦ ((1 + sv * w) / (1 - sv * w)) ^ 2) 0 = 4 * w := by
  have hder : HasDerivAt (fun sv ↦ ((1 + sv * w) / (1 - sv * w)) ^ 2) _ 0 :=
    ((((hasDerivAt_id' _).mul_const w).const_add 1).fun_div (((hasDerivAt_id' _).mul_const w).const_sub 1) (by positivity)).fun_pow 2
  rw [hder.deriv]
  ring

end GrapheneBandsWithNearestNeighbourOrbital
